import Mathlib

/-!
# Steady-state gas uptake in reactive sputtering

A metal target is sputtered by ions in a gas X₂ and forms the compound MX_z. Gas binds only on bare metal, with a fixed probability. The sputtered material lands uniformly on a collector, which is not itself sputtered, and each arriving metal atom or formula unit covers one site. The state is steady.

The compound covers the fraction tht of the target and thc of the collector. The scaled pressure x is the rate at which gas converts sites on bare metal, divided by the rate at which ions remove formula units from compound, both per unit area. r is the sputtering yield of the metal divided by that of the compound, b is the collector area divided by the target area, and u abbreviates x(1 + b + bx). g is the number of gas molecules bound per unit time on both surfaces, divided by zJY_cA_t/(2e), with ion current density J, compound yield Y_c, target area A_t and elementary charge e.
-/

open Real

namespace SteadyStateGasUptakeInReactive

/-- With the compound fraction x/(1 + x) on the target, the conversion of bare sites by gas balances the removal of compound by sputtering. -/
theorem target_coverage_satisfies_balance (x tht : ℝ) (hx : 0 < x) (etht : tht = x / (1 + x)) :
    x * (1 - tht) = tht := by
  subst etht
  field_simp
  ring

/-- With the compound fraction u/(r + u) on the collector, the conversion of bare sites by gas and by arriving formula units balances the covering of compound by arriving metal atoms. -/
theorem collector_coverage_satisfies_balance (x r b u thc tht : ℝ) (hx : 0 < x) (hr : 0 < r) (hb : 0 < b)
    (eu : u = x * (1 + b + b * x)) (ethc : thc = u / (r + u)) (etht : tht = x / (1 + x)) :
    (1 - thc) * (b * x + tht) = thc * r * (1 - tht) := by
  subst etht ethc eu
  field_simp
  ring

/-- At the steady coverages, the scaled bound gas g is the sum of x/(1 + x) from the target and brx/(r + u) from the collector. -/
theorem bound_gas_eq_target_term_add_collector_term (x r b u thc tht g : ℝ) (hx : 0 < x) (hr : 0 < r) (hb : 0 < b)
    (eu : u = x * (1 + b + b * x)) (ethc : thc = u / (r + u)) (etht : tht = x / (1 + x))
    (eg : g = x * (1 - tht) + b * x * (1 - thc)) :
    g = x / (1 + x) + b * r * x / (r + u) := by
  subst eg etht ethc eu
  field_simp
  ring

/-- At the steady coverages, the scaled bound gas g equals the compound fraction of the collector times (r + x)/(1 + x), the scaled rate at which metal arrives there, bare or in compound. -/
theorem bound_gas_eq_collector_coverage_mul_metal_arrival (x r b u thc tht g : ℝ) (hx : 0 < x) (hr : 0 < r) (hb : 0 < b)
    (eu : u = x * (1 + b + b * x)) (ethc : thc = u / (r + u)) (etht : tht = x / (1 + x))
    (eg : g = x * (1 - tht) + b * x * (1 - thc)) :
    g = thc * (r + x) / (1 + x) := by
  subst eg etht ethc eu
  field_simp
  ring

/-- The expression br(bx² − r)/(r + (1 + b)x + bx²)² − 1/(1 + x)² for the negative slope −dg/dx has the value −(1 + b) at x = 0. -/
theorem neg_slope_formula_at_zero_pressure (r b : ℝ) (hr : 0 < r) (hb : 0 < b) (hne : (r + (1 + b) * 0 + b * 0 ^ 2) ^ 2 ≠ 0)
    (hne1 : (1 + 0) ^ 2 ≠ 0) :
    b * r * (b * 0 ^ 2 - r) / (r + (1 + b) * 0 + b * 0 ^ 2) ^ 2 - 1 / (1 + 0) ^ 2 = -(1 + b) := by
  field_simp
  ring

end SteadyStateGasUptakeInReactive
